import Mathlib

/-!
# Current and potential under a metal contact on a thin semiconductor layer

A current I0 enters a thin semiconductor layer beneath a metal contact of length Ls along the current and width Ws. The position x runs from the front edge (0) to the back edge (Ls). The interface is ohmic with uniform contact resistivity rho, the metal is an equipotential, and the layer has one potential at each position and uniform sheet resistance R_sk under the metal. The transfer length is lam = √(rho/R_sk), so R_sk = rho/lam², and Zs = rho/(Ws·lam) is the characteristic resistance.

Ohm's law gives dV/dx = −R_sk·I/Ws and dI/dx = −Ws·V/rho for the layer's current I and its potential V relative to the metal, with boundary conditions I(0) = I0 and I(Ls) = 0. The theorems check the profiles

I(x) = I0·sinh((Ls − x)/lam)/sinh(Ls/lam),
V(x) = I0·Zs·cosh((Ls − x)/lam)/sinh(Ls/lam),

whose values at x are Ix and Vx.
-/

open Real

namespace CurrentAndPotentialUnderAMetal

/-- For x > 0, the derivative of the potential profile with respect to x equals −(rho/lam²)·Ix/Ws. This is Ohm's law along the layer with sheet resistance rho/lam². -/
theorem profiles_satisfy_ohms_law_along_layer (x Ls lam rho Ws I0 Ix : ℝ) (hx : 0 < x) (hLs : 0 < Ls) (hlam : 0 < lam) (hrho : 0 < rho)
    (hWs : 0 < Ws) (hI0 : 0 < I0) (eIx : Ix = I0 * sinh ((Ls - x) / lam) / sinh (Ls / lam)) :
    deriv (fun x ↦ I0 * (rho / (Ws * lam)) * cosh ((Ls - x) / lam) / sinh (Ls / lam)) x = (-(rho / lam ^ 2)) * Ix / Ws := by
  subst eIx
  have hder : HasDerivAt (fun x ↦ I0 * (rho / (Ws * lam)) * cosh ((Ls - x) / lam) / sinh (Ls / lam)) _ x :=
    ((((hasDerivAt_id' _).const_sub Ls).div_const lam).cosh.const_mul (I0 * (rho / (Ws * lam)))).div_const (sinh (Ls / lam))
  rw [hder.deriv]
  ring

/-- For x > 0, the derivative of the current profile with respect to x equals −Ws·Vx/rho. This is Ohm's law across the interface between layer and metal. -/
theorem profiles_satisfy_ohms_law_across_interface (x Ls lam rho Ws I0 Zs Vx : ℝ) (hx : 0 < x) (hLs : 0 < Ls) (hlam : 0 < lam)
    (hrho : 0 < rho) (hWs : 0 < Ws) (hI0 : 0 < I0) (eZs : Zs = rho / (Ws * lam))
    (eVx : Vx = I0 * Zs * cosh ((Ls - x) / lam) / sinh (Ls / lam)) :
    deriv (fun x ↦ I0 * sinh ((Ls - x) / lam) / sinh (Ls / lam)) x = (-Ws) * Vx / rho := by
  subst eVx eZs
  have hder : HasDerivAt (fun x ↦ I0 * sinh ((Ls - x) / lam) / sinh (Ls / lam)) _ x :=
    ((((hasDerivAt_id' _).const_sub Ls).div_const lam).sinh.const_mul I0).div_const (sinh (Ls / lam))
  rw [hder.deriv]
  field_simp

/-- At the front edge of the contact, x = 0, the current profile equals the injected current I0. -/
theorem current_at_front_edge_eq_injected_current (Ls lam I0 : ℝ) (hLs : 0 < Ls) (hlam : 0 < lam) (hI0 : 0 < I0) :
    I0 * sinh ((Ls - 0) / lam) / sinh (Ls / lam) = I0 := by
  field_simp
  ring

/-- At the back edge of the contact, x = Ls, the current profile is zero. -/
theorem current_vanishes_at_back_edge (Ls lam I0 : ℝ) (hLs : 0 < Ls) (hlam : 0 < lam) (hI0 : 0 < I0) :
    I0 * sinh ((Ls - Ls) / lam) / sinh (Ls / lam) = 0 := by
  norm_num

end CurrentAndPotentialUnderAMetal
